import Mathlib

/-!
# Germanium oxide dissolution: buffer protonation and accumulation in a closed slurry

Oxide-covered germanium dissolves in an aqueous peroxide slurry by steady diffusion across a stagnant layer. The oxide is in equilibrium with the adjacent liquid, and proton exchange is in equilibrium everywhere.

A buffer pair HB/B has acid dissociation constant Ka, so its protonated fraction at H⁺ concentration h is h/(h + Ka). The H⁺ concentrations at the surface and in the bulk are hs and hb.

For accumulation, a closed, well-mixed, initially germanium-free slurry of volume VL and fixed pH serves a surface of area A. Cs is the total germanium solubility (H₄GeO₄, H₃GeO₄⁻ and H₂GeO₄²⁻ together), kt is the mass-transfer coefficient (common diffusivity divided by layer thickness), and Cbt is the bulk concentration of dissolved germanium at time t. The flux into the slurry is kt·(Cs − Cbt); germanium held in the layer is neglected.
-/

open Real

namespace GermaniumOxideDissolutionBufferProtonationAnd

/-- For positive hs, hb and Ka, the protonated fraction of the buffer at the surface minus that in the bulk equals Ka·(hs − hb)/((hs + Ka)·(hb + Ka)). -/
theorem protonated_buffer_fraction_surface_minus_bulk (hs hb Ka : ℝ) (hhs : 0 < hs) (hhb : 0 < hb) (hKa : 0 < Ka) :
    hs / (hs + Ka) - hb / (hb + Ka) = Ka * (hs - hb) / ((hs + Ka) * (hb + Ka)) := by
  field_simp
  ring

/-- For positive Cs, kt, A and VL, the bulk germanium concentration Cbt = Cs·(1 − exp(−kt·A·t/VL)) satisfies the mass balance of the closed slurry at every time t > 0: its time derivative equals kt·A·(Cs − Cbt)/VL. -/
theorem exponential_approach_to_saturation_satisfies_mass_balance (Cs kt A VL t Cbt : ℝ) (hCs : 0 < Cs) (hkt : 0 < kt) (hA : 0 < A) (hVL : 0 < VL)
    (ht : 0 < t) (eCbt : Cbt = Cs * (1 - exp ((-kt) * A * t / VL))) :
    deriv (fun t ↦ Cs * (1 - exp ((-kt) * A * t / VL))) t = kt * A * (Cs - Cbt) / VL := by
  subst eCbt
  have hder : HasDerivAt (fun t ↦ Cs * (1 - exp ((-kt) * A * t / VL))) _ t :=
    ((((hasDerivAt_id' _).const_mul ((-kt) * A)).div_const VL).exp.const_sub 1).const_mul Cs
  rw [hder.deriv]
  ring

end GermaniumOxideDissolutionBufferProtonationAnd
